import Mathlib

/-!
# Bromine orders in the reaction H₂ + Br₂ → 2 HBr

The reaction H₂ + Br₂ → 2 HBr runs in a closed, well-mixed, isothermal reactor of constant volume. hy, b and p are the concentrations of H₂, Br₂ and HBr; xs and ys are the steady-state concentrations of Br and H atoms. The rate constants belong to these steps, where M is any collision partner:

k1: Br₂ + M → 2 Br + M
km1: 2 Br + M → Br₂ + M
k2: Br + H₂ → HBr + H
k3: H + Br₂ → HBr + Br
k4: H + HBr → H₂ + Br

The rate law is r = k·hy·√b/(1 + q·p/b), with k = k2·√(k1/km1) and q = k4/k3. An order with respect to Br₂ is b·d(ln r)/db. For a run that starts without HBr, bi is the initial Br₂ concentration and d the initial excess of H₂ over Br₂, so hy = d + b and p = 2(bi − b).
-/

open Real

namespace BromineOrdersInTheReactionH

/-- At the concentrations xs and ys, H atoms are formed from Br and H₂ at the same rate as they are consumed by Br₂ and HBr together. -/
theorem hydrogen_atom_balance_at_steady_state (k1 km1 k2 k3 k4 hy b p xs ys : ℝ) (hk1 : 0 < k1) (hkm1 : 0 < km1) (hk2 : 0 < k2)
    (hk3 : 0 < k3) (hk4 : 0 < k4) (hhy : 0 < hy) (hb : 0 < b) (hp : 0 < p)
    (exs : xs = √(k1 * b / km1)) (eys : ys = k2 * xs * hy / (k3 * b + k4 * p)) :
    k2 * xs * hy = k3 * ys * b + k4 * ys * p := by
  subst eys exs
  field_simp

/-- Along a run that starts without HBr and with an excess of H₂, the order with respect to Br₂ is 1/2 + b/(d + b) + 2·q·bi/(b + 2·q·(bi − b)). -/
theorem bromine_order_along_run (k b q bi d : ℝ) (hk : 0 < k) (hb : 0 < b) (hq : 0 < q) (hbi : 0 < bi) (hd : 0 < d)
    (hne : 1 + 2 * q * (bi - b) / b ≠ 0) (hne1 : b + 2 * q * (bi - b) ≠ 0) :
    b * deriv (fun b ↦ log (k * (d + b) * √b / (1 + 2 * q * (bi - b) / b))) b = 1 / 2 + b / (d + b) + 2 * q * bi / (b + 2 * q * (bi - b)) := by
  have hder : HasDerivAt (fun b ↦ log (k * (d + b) * √b / (1 + 2 * q * (bi - b) / b))) _ b :=
    (((((hasDerivAt_id' _).const_add d).const_mul k).fun_mul ((hasDerivAt_id' _).sqrt (by positivity))).fun_div (((((hasDerivAt_id' _).const_sub bi).const_mul (2 * q)).fun_div (hasDerivAt_id' _) (by positivity)).const_add 1) hne).log (by positivity)
  rw [hder.deriv]
  field_simp
  rw [Real.sq_sqrt (by positivity)]
  ring

end BromineOrdersInTheReactionH
